import Mathlib

/-!
# Three steps in relating a liquid's structure factor to its pair distribution

A homogeneous, isotropic monatomic liquid of number density n scatters radiation once, with transferred wave number q. A ball of radius L holds on average 4πnL³/3 atoms; its mean amplitude in units of the atomic amplitude (the forward peak) has magnitude at most 4πn(1 + qL)/q³.

Inverting the structure factor S with damping exp(−a²q²/2) smooths the reduced pair distribution function with the kernel φ(r − y) − φ(r + y). Here φ is the unit-area Gaussian of standard deviation a, r the distance of evaluation, and y the pair separation integrated over.

For hard spheres of packing fraction η (written et), the Percus–Yevick direct correlation function inside the core is −(b₀ + b₁x + b₃x³), with x the distance in diameters, b₀ = (1 + 2η)²/(1 − η)⁴, b₁ = −6η(1 + η/2)²/(1 − η)⁴ and b₃ = ηb₀/2.
-/

open Real

namespace ThreeStepsInRelatingALiquid

/-- For positive q, L and n, the square of the amplitude bound 4πn(1 + qL)/q³, divided by the mean number of atoms 4πnL³/3, equals 12πn(1 + qL)²/(q⁶L³). -/
theorem forward_peak_bound_squared_per_atom (q L n : ℝ) (hq : 0 < q) (hL : 0 < L) (hn : 0 < n) :
    (4 * π * n * (1 + q * L) / q ^ 3) ^ 2 / (4 * π * n * L ^ 3 / 3) = 12 * π * n * (1 + q * L) ^ 2 / (q ^ 6 * L ^ 3) := by
  field_simp
  ring

/-- For positive a and y, the derivative of the smoothing kernel φ(r − y) − φ(r + y) with respect to r at r = 0 equals (2y/a²) φ(y). -/
theorem gaussian_smoothing_kernel_slope_at_origin (a y : ℝ) (ha : 0 < a) (hy : 0 < y) :
    deriv (fun r ↦ (exp ((-(r - y) ^ 2) / (2 * a ^ 2)) - exp ((-(r + y) ^ 2) / (2 * a ^ 2))) / (√(2 * π) * a)) 0 = 2 * y / a ^ 2 * exp ((-y ^ 2) / (2 * a ^ 2)) / (√(2 * π) * a) := by
  have hder : HasDerivAt (fun r ↦ (exp ((-(r - y) ^ 2) / (2 * a ^ 2)) - exp ((-(r + y) ^ 2) / (2 * a ^ 2))) / (√(2 * π) * a)) _ 0 :=
    (((((hasDerivAt_id' _).sub_const y).fun_pow 2).fun_neg.div_const (2 * a ^ 2)).exp.fun_sub ((((hasDerivAt_id' _).add_const y).fun_pow 2).fun_neg.div_const (2 * a ^ 2)).exp).div_const (√(2 * π) * a)
  rw [hder.deriv]
  ring

/-- For a positive packing fraction η ≠ 1, the Percus–Yevick expression for 1/S at zero wave number, 1 + 24η(b₀/3 + b₁/4 + b₃/6), equals (1 + 2η)²/(1 − η)⁴. -/
theorem percus_yevick_inverse_structure_factor_at_zero_simplifies (et : ℝ) (het : 0 < et) (hne : (1 - et) ^ 4 ≠ 0) :
    1 + 24 * et * ((1 + 2 * et) ^ 2 / 3 - 6 * et * (1 + et / 2) ^ 2 / 4 + et * (1 + 2 * et) ^ 2 / 12) / (1 - et) ^ 4 = (1 + 2 * et) ^ 2 / (1 - et) ^ 4 := by
  grind

end ThreeStepsInRelatingALiquid
